import Mathlib

/-!
# Write-back time of a DRAM cell charged through an access transistor

A DRAM storage capacitor C_s at voltage V charges from a bitline held at V_B through an n-channel transistor with fixed gate voltage V_PP. The current is a quasi-static drift current with constant mobility μ. At channel potential u the threshold is V_T0 + (nn − 1)·u, with constant body factor nn, and the conductance is nn·b·(V_m − u). Here V_m = (V_PP − V_T0)/nn and b = μ·C_ox·W/L (C_ox: gate capacitance per area; W, L: channel width and length). The channel is given the arithmetic mean of its two end conductances.

The cell's voltage deficit is xs = V_B − V, with initial value xi; tt is the elapsed time, D = V_m − V_B the boost margin, and kk = nn·b/(2·C_s). Charge balance gives the charging equation d(xs)/d(tt) = −kk·xs·(xs + 2·D). All variables in the theorems are positive.
-/

open Real

namespace WriteBackTimeOfADram

/-- The arithmetic mean of the bitline-end conductance nn·b·D and the storage-end conductance nn·b·(D + xs), multiplied by the deficit xs, gives the current nn·b·xs·(xs + 2·D)/2. -/
theorem current_from_mean_of_end_conductances (xs D b nn : ℝ) (hxs : 0 < xs) (hD : 0 < D) (hb : 0 < b) (hnn : 0 < nn) :
    (nn * b * D + nn * b * (D + xs)) / 2 * xs = nn * b * xs * (xs + 2 * D) / 2 := by
  ring

/-- The derivative of 1/xs with respect to xs, multiplied by the rate −kk·xs·(xs + 2·D) of the charging equation, equals kk·(1 + 2·D/xs), which is linear in the reciprocal deficit 1/xs. -/
theorem reciprocal_deficit_rate_is_linear (xs D kk : ℝ) (hxs : 0 < xs) (hD : 0 < D) (hkk : 0 < kk) :
    deriv (fun xs ↦ 1 / xs) xs * ((-kk) * xs * (xs + 2 * D)) = kk * (1 + 2 * D / xs) := by
  have hder : HasDerivAt (fun xs ↦ 1 / xs) _ xs :=
    (hasDerivAt_const _ 1).fun_div (hasDerivAt_id' _) (by positivity)
  rw [hder.deriv]
  field_simp
  ring

/-- For a positive margin, the deficit 2·D/((1 + 2·D/xi)·exp(2·kk·D·tt) − 1) satisfies the charging equation at positive times where its denominator is nonzero. -/
theorem positive_margin_deficit_solves_charging_equation (xi D kk tt : ℝ) (hxi : 0 < xi) (hD : 0 < D) (hkk : 0 < kk) (htt : 0 < tt)
    (hne : (1 + 2 * D / xi) * exp (2 * kk * D * tt) - 1 ≠ 0) :
    deriv (fun tt ↦ 2 * D / ((1 + 2 * D / xi) * exp (2 * kk * D * tt) - 1)) tt = (-kk) * (2 * D / ((1 + 2 * D / xi) * exp (2 * kk * D * tt) - 1)) * (2 * D / ((1 + 2 * D / xi) * exp (2 * kk * D * tt) - 1) + 2 * D) := by
  have hder : HasDerivAt (fun tt ↦ 2 * D / ((1 + 2 * D / xi) * exp (2 * kk * D * tt) - 1)) _ tt :=
    (hasDerivAt_const _ (2 * D)).fun_div ((((hasDerivAt_id' _).const_mul (2 * kk * D)).exp.const_mul (1 + 2 * D / xi)).sub_const 1) hne
  rw [hder.deriv]
  grind

/-- The write time from xi to xs, ln[xi·(xs + 2·D)/(xs·(xi + 2·D))]/(2·kk·D), has the derivative −1/(kk·xs·(xs + 2·D)) with respect to the final deficit xs. This is the reciprocal of the rate in the charging equation. -/
theorem write_time_derivative_is_reciprocal_rate (xs xi D kk : ℝ) (hxs : 0 < xs) (hxi : 0 < xi) (hD : 0 < D) (hkk : 0 < kk) :
    deriv (fun xs ↦ log (xi * (xs + 2 * D) / (xs * (xi + 2 * D))) / (2 * kk * D)) xs = (-1) / (kk * xs * (xs + 2 * D)) := by
  have hder : HasDerivAt (fun xs ↦ log (xi * (xs + 2 * D) / (xs * (xi + 2 * D))) / (2 * kk * D)) _ xs :=
    (((((hasDerivAt_id' _).add_const (2 * D)).const_mul xi).fun_div ((hasDerivAt_id' _).mul_const (xi + 2 * D)) (by positivity)).log (by positivity)).div_const (2 * kk * D)
  rw [hder.deriv]
  field_simp
  ring

/-- At positive times, the deficit xi/(1 + kk·xi·tt) satisfies the charging equation at zero margin, d(xs)/d(tt) = −kk·xs². -/
theorem algebraic_decay_solves_zero_margin_equation (xi kk tt : ℝ) (hxi : 0 < xi) (hkk : 0 < kk) (htt : 0 < tt) :
    deriv (fun tt ↦ xi / (1 + kk * xi * tt)) tt = (-kk) * (xi / (1 + kk * xi * tt)) ^ 2 := by
  have hder : HasDerivAt (fun tt ↦ xi / (1 + kk * xi * tt)) _ tt :=
    (hasDerivAt_const _ xi).fun_div (((hasDerivAt_id' _).const_mul (kk * xi)).const_add 1) (by positivity)
  rw [hder.deriv]
  field_simp
  ring

/-- For a write from the deficit xs to xs/2, the argument of the logarithm in the write time simplifies to (xs + 4·D)/(xs + 2·D). -/
theorem halving_time_log_argument (xs D : ℝ) (hxs : 0 < xs) (hD : 0 < D) :
    xs * (xs / 2 + 2 * D) / (xs / 2 * (xs + 2 * D)) = (xs + 4 * D) / (xs + 2 * D) := by
  field_simp
  ring

end WriteBackTimeOfADram
